import Mathlib

/-!
# Two adsorption sites exposed to atoms and diatomic molecules

A surface pair of sites holds at most one atom X per site.

In equilibrium with a gas of atoms alone, the empty pair has weight 1, each of the two singly occupied states exp a, and the full pair exp(2a − b). Here a = (μ + ε)/kT and b = w/kT, with μ the chemical potential of a gas atom, −ε the energy of an adsorbed atom and w the repulsion energy of two. The derivative of the logarithm of the summed weights with respect to a is the mean number of adsorbed atoms.

With atoms X and molecules X₂ both present, the rates are: a1, arrival of atoms at each empty site; d1, departure of a lone atom; d2, departure of each atom of a full pair; mp1 and mm1, filling and emptying of the pair by molecules. Eliminating singly occupied states gives effective atomic rates, 2·a1²/(a1 + d1) for filling and 2·d1·d2/(a1 + d1) for emptying. fr is the atomic filling rate divided by mp1.
-/

open Real

namespace TwoAdsorptionSitesExposedToAtoms

/-- At a = b/2, where the full and the empty pair have equal weight, the mean number of atoms on the pair is 1, whatever the value of b. -/
theorem mean_atom_number_eq_one_at_half_repulsion (b : ℝ) :
    deriv (fun a ↦ log (1 + 2 * exp a + exp (2 * a - b))) (b / 2) = 1 := by
  have hder : HasDerivAt (fun a ↦ log (1 + 2 * exp a + exp (2 * a - b))) _ (b / 2) :=
    ((((hasDerivAt_id' _).exp.const_mul 2).const_add 1).fun_add (((hasDerivAt_id' _).const_mul 2).sub_const b).exp).log (by positivity)
  rw [hder.deriv]
  simp only [Real.exp_add, Real.exp_sub, Real.exp_neg]
  field_simp
  ring

/-- The atomic share of the total emptying rate equals fr·R_M/(R_X + fr·R_M). Here R_X = a1²/(d1·d2) and R_M = mp1/mm1 are the full-to-empty ratios under atoms alone and under molecules alone. -/
theorem atomic_share_of_emptying_from_filling_ratio (a1 d1 d2 mp1 mm1 fr : ℝ) (ha1 : 0 < a1) (hd1 : 0 < d1) (hd2 : 0 < d2) (hmp1 : 0 < mp1)
    (hmm1 : 0 < mm1) (efr : fr = 2 * a1 ^ 2 / ((a1 + d1) * mp1)) :
    2 * d1 * d2 / (a1 + d1) / (2 * d1 * d2 / (a1 + d1) + mm1) = fr * (mp1 / mm1) / (a1 ^ 2 / (d1 * d2) + fr * (mp1 / mm1)) := by
  subst efr
  field_simp
  ring

end TwoAdsorptionSitesExposedToAtoms
